import Mathlib

/-!
# Landau theory of a continuous transition: free-energy minimum, entropy and specific-heat jump

A real, uniform order parameter η in a conjugate field h has the Landau free energy F = F₀(T) + rη²/2 + bη⁴/4 − hη, with r = a(T − Tc) and constants a, b > 0. Equilibrium is the global minimum of F (mean-field premise). Stationary points satisfy h = rη + bη³. Below Tc, for h → 0⁺, the theory gives the squared order parameter η₀² = a(Tc − T)/b and susceptibility χ₋ = 1/(2a(Tc − T)). The specific-heat jump is ΔC = a²Tc/(2b).

In the theorems, aa and bb are a and b, TT is the temperature T, Tk is Tc, and tau is Tc − T. Below Tc, rr is −r = |r|. The field is hh, et is a positive stationary value of η, and y is any trial value. Finally, cc is c > 0 in an optional term cη⁶/6.
-/

open Real

namespace LandauTheoryOfAContinuousTransition

/-- For h > 0 and η > 0, with r = h/η − bη² from the equation of state, the free energy at any trial value y differs from that at η by F(y) − F(η) = (h/(2η))(y − η)² + (b/4)(y² − η²)². -/
theorem free_energy_difference_from_positive_root_is_sum_of_squares (bb hh et y : ℝ) (hbb : 0 < bb) (hhh : 0 < hh) (het : 0 < et) :
    (hh / et - bb * et ^ 2) * y ^ 2 / 2 + bb * y ^ 4 / 4 - hh * y - ((hh / et - bb * et ^ 2) * et ^ 2 / 2 + bb * et ^ 4 / 4 - hh * et) = hh / (2 * et) * (y - et) ^ 2 + bb / 4 * (y ^ 2 - et ^ 2) ^ 2 := by
  field_simp
  ring

/-- In zero field below Tc, the order-parameter part of the free energy, −|r|y²/2 + by⁴/4, equals −r²/(4b) + (b/4)(y² − |r|/b)². -/
theorem zero_field_free_energy_below_tc_completed_square (bb rr y : ℝ) (hbb : 0 < bb) (hrr : 0 < rr) :
    (-rr) * y ^ 2 / 2 + bb * y ^ 4 / 4 = (-rr ^ 2) / (4 * bb) + bb / 4 * (y ^ 2 - rr / bb) ^ 2 := by
  field_simp
  ring

/-- Minus the temperature derivative of the zero-field F − F₀, taken along η² = a(Tc − T)/b, equals −a²(Tc − T)/(2b). Below Tc this is the entropy of the ordered phase relative to the background. -/
theorem excess_entropy_of_ordered_phase (aa bb Tk TT : ℝ) (haa : 0 < aa) (hbb : 0 < bb) (hTk : 0 < Tk) (hTT : 0 < TT) :
    -deriv (fun TT ↦ aa * (TT - Tk) * (aa * (Tk - TT) / bb) / 2 + bb * (aa * (Tk - TT) / bb) ^ 2 / 4) TT = (-aa ^ 2) * (Tk - TT) / (2 * bb) := by
  have hder : HasDerivAt (fun TT ↦ aa * (TT - Tk) * (aa * (Tk - TT) / bb) / 2 + bb * (aa * (Tk - TT) / bb) ^ 2 / 4) _ TT :=
    (((((hasDerivAt_id' _).sub_const Tk).const_mul aa).fun_mul ((((hasDerivAt_id' _).const_sub Tk).const_mul aa).div_const bb)).div_const 2).fun_add (((((((hasDerivAt_id' _).const_sub Tk).const_mul aa).div_const bb).fun_pow 2).const_mul bb).div_const 4)
  rw [hder.deriv]
  grind

/-- With η₀² = a(Tc − T)/b and χ₋ = 1/(2a(Tc − T)), the combination Tc·η₀²/(4χ₋(Tc − T)²) equals a²Tc/(2b), the expression for the specific-heat jump, at every temperature below Tc. -/
theorem specific_heat_jump_amplitude_relation (aa bb Tk tau : ℝ) (haa : 0 < aa) (hbb : 0 < bb) (hTk : 0 < Tk) (htau : 0 < tau) :
    Tk * (aa * tau / bb) / (4 * (1 / (2 * aa * tau)) * tau ^ 2) = aa ^ 2 * Tk / (2 * bb) := by
  field_simp
  ring

end LandauTheoryOfAContinuousTransition
